import Mathlib

/-!
# Wall factor and thermal emission in a collisionless gas gap

Two plane, parallel walls at slightly different temperatures face each other across a gap filled with an ideal gas. The molecules cross the gap without colliding with one another, and the heat conductance of the gas is proportional to a wall factor Fs = x1·x2/(x1 + x2 − x1·x2). Here x1 and x2 are the energy accommodation coefficients of the first and the second wall.

For a molecule that leaves a wall after full thermalisation, x is its translational kinetic energy and th is the Boltzmann constant times the wall temperature. The probability density of this kinetic energy is taken as x·exp(−x/th)/th².
-/

open Real

namespace WallFactorAndThermalEmissionIn

/-- The reciprocal of the wall factor equals the reciprocal of the first wall's accommodation coefficient plus (1 − x2)/x2, where x2 is the coefficient of the second wall. -/
theorem inv_wall_factor_eq (x1 x2 Fs : ℝ) (hx1 : 0 < x1) (hx2 : 0 < x2) (hne : x1 + x2 - x1 * x2 ≠ 0)
    (hne1 : Fs ≠ 0) (eFs : Fs = x1 * x2 / (x1 + x2 - x1 * x2)) :
    1 / Fs = 1 / x1 + (1 - x2) / x2 := by
  subst eFs
  field_simp
  ring

/-- The logarithmic derivative of the wall factor with respect to the logarithm of the first wall's accommodation coefficient, with the second coefficient held fixed, equals the wall factor divided by the first coefficient. -/
theorem log_sensitivity_wall_factor (x1 x2 Fs : ℝ) (hx1 : 0 < x1) (hx2 : 0 < x2) (hne : x1 + x2 - x1 * x2 ≠ 0)
    (hne1 : Fs ≠ 0) (eFs : Fs = x1 * x2 / (x1 + x2 - x1 * x2)) :
    deriv (fun x1 ↦ x1 * x2 / (x1 + x2 - x1 * x2)) x1 * x1 / Fs = Fs / x1 := by
  subst eFs
  have hder : HasDerivAt (fun x1 ↦ x1 * x2 / (x1 + x2 - x1 * x2)) _ x1 :=
    ((hasDerivAt_id' _).mul_const x2).fun_div (((hasDerivAt_id' _).add_const x2).fun_sub ((hasDerivAt_id' _).mul_const x2)) hne
  rw [hder.deriv]
  field_simp
  ring

/-- For an emitted molecule, the logarithm of the probability density of its translational kinetic energy x has the derivative (x − 2·th)/th² with respect to th, at fixed x. -/
theorem deriv_log_emitted_kinetic_energy_probability_density (th x : ℝ) (hth : 0 < th) (hx : 0 < x) :
    deriv (fun th ↦ log (x * exp ((-x) / th) / th ^ 2)) th = (x - 2 * th) / th ^ 2 := by
  have hder : HasDerivAt (fun th ↦ log (x * exp ((-x) / th) / th ^ 2)) _ th :=
    ((((hasDerivAt_const _ (-x)).fun_div (hasDerivAt_id' _) (by positivity)).exp.const_mul x).fun_div ((hasDerivAt_id' _).fun_pow 2) (by positivity)).log (by positivity)
  rw [hder.deriv]
  field_simp
  ring

end WallFactorAndThermalEmissionIn
